import Mathlib

/-!
# Equivalent GaAs thickness of a Si₃N₄ cap in silicon ion implantation

Silicon ions are implanted through a Si₃N₄ cap of thickness a into GaAs. In thick targets of Si₃N₄ and GaAs alone, the projected ranges are r1 and r2, and the range stragglings (standard deviations of the depth profiles) are s1 and s2, for the same ion, energy and angle of incidence. The bulk profiles are taken as Gaussians normalised over the whole line to the same fluence. The layered profile follows the Si₃N₄ profile in front of the interface and a shifted GaAs profile behind it. An equivalent thickness is the GaAs thickness that replaces the cap in this shift. Conservation of the implanted dose gives it as r2 + s2 / s1 · (a − r1) (dose matching). Range scaling instead assumes that the cap and its equivalent use up equal fractions of the projected ranges, which gives a · r2 / r1.
-/

open Real

namespace EquivalentGaasThicknessOfASi

/-- The derivative of the dose-matched equivalent GaAs thickness with respect to the cap thickness is the ratio of the straggling in GaAs to that in Si₃N₄. -/
theorem deriv_dose_matched_thickness (a r1 r2 s1 s2 : ℝ) (ha : 0 < a) (hr1 : 0 < r1) (hr2 : 0 < r2) (hs1 : 0 < s1)
    (hs2 : 0 < s2) :
    deriv (fun a ↦ r2 + s2 / s1 * (a - r1)) a = s2 / s1 := by
  have hder : HasDerivAt (fun a ↦ r2 + s2 / s1 * (a - r1)) _ a :=
    (((hasDerivAt_id' _).sub_const r1).const_mul (s2 / s1)).const_add r2
  rw [hder.deriv]
  ring

/-- The dose-matched equivalent thickness minus the range-scaled one equals the cap thickness minus the projected range in Si₃N₄, times the difference between the GaAs-to-Si₃N₄ ratios of the stragglings and of the projected ranges. -/
theorem dose_matched_sub_range_scaled_thickness (a r1 r2 s1 s2 : ℝ) (ha : 0 < a) (hr1 : 0 < r1) (hr2 : 0 < r2) (hs1 : 0 < s1)
    (hs2 : 0 < s2) :
    r2 + s2 / s1 * (a - r1) - a * r2 / r1 = (a - r1) * (s2 / s1 - r2 / r1) := by
  field_simp
  ring

/-- With range scaling, the interface position relative to the mean of the GaAs profile, in standard deviations, is the corresponding position in the Si₃N₄ profile times (s1 / r1) / (s2 / r2), the ratio of the relative stragglings. -/
theorem range_scaled_interface_position (a r1 r2 s1 s2 : ℝ) (ha : 0 < a) (hr1 : 0 < r1) (hr2 : 0 < r2) (hs1 : 0 < s1)
    (hs2 : 0 < s2) :
    (a * r2 / r1 - r2) / s2 = s1 / r1 / (s2 / r2) * (a - r1) / s1 := by
  field_simp

end EquivalentGaasThicknessOfASi
